import Mathlib

/-!
# Error propagation from two critical crack stresses to cohesive strength and work of separation

Two straight cracks of different half-length in a linear elastic silicon body begin to advance at the measured remote stresses σ₁ and σ₂. Ahead of each tip, a strip attracts its faces with the constant cohesive stress σ_Y until they open by δ_c, so the work of separation per unit area is Γ = σ_Y δ_c. Both stresses together determine σ_Y and δ_c.

w1 and w2 are the relative errors of σ₁ and σ₂, here taken as positive. b1 and b2 are the values of the logarithmic slope d ln(ln sec x)/d ln x at x = πσ₁/(2σ_Y) and x = πσ₂/(2σ_Y); they are positive and differ from each other. To first order, the relative error of σ_Y is (b1·w1 − b2·w2)/(b1 − b2), and that of Γ is (2 − b1) times this plus b1·w1, with the elastic modulus taken as exact.
-/

open Real

namespace ErrorPropagationFromTwoCriticalCrack

/-- Inserting the relative error of the cohesive stress into that of the work of separation gives (b1(2 − b2)·w1 − b2(2 − b1)·w2)/(b1 − b2). -/
theorem work_of_separation_error_from_stress_errors (b1 b2 w1 w2 : ℝ) (hb1 : 0 < b1) (hb2 : 0 < b2) (hw1 : 0 < w1) (hw2 : 0 < w2)
    (hne : b1 - b2 ≠ 0) :
    (2 - b1) * (b1 * w1 - b2 * w2) / (b1 - b2) + b1 * w1 = (b1 * (2 - b2) * w1 - b2 * (2 - b1) * w2) / (b1 - b2) := by
  field_simp
  ring

/-- The relative error of the work of separation minus that of the cohesive stress, which is the relative error of the critical opening δ_c, equals (b1(1 − b2)·w1 − b2(1 − b1)·w2)/(b1 − b2). -/
theorem critical_opening_error_as_difference (b1 b2 w1 w2 : ℝ) (hb1 : 0 < b1) (hb2 : 0 < b2) (hw1 : 0 < w1) (hw2 : 0 < w2)
    (hne : b1 - b2 ≠ 0) :
    (b1 * (2 - b2) * w1 - b2 * (2 - b1) * w2) / (b1 - b2) - (b1 * w1 - b2 * w2) / (b1 - b2) = (b1 * (1 - b2) * w1 - b2 * (1 - b1) * w2) / (b1 - b2) := by
  ring

end ErrorPropagationFromTwoCriticalCrack
